import Mathlib

/-!
# Resolvent trace of a box on a finite grid

The operator −d²/dx² on a box of length L, with wave functions vanishing at the walls, is discretised on P intervals of length a = L/P. In the theorems, Ps is P, treated as a positive real number; z = k²a² is the dimensionless spectral parameter; and th is the angle θ with 2 − z = 2 cos θ, so that dz/dθ = 2 sin θ.

With grid eigenvalues κₙ², the resolvent trace is T = Σ 1/(κₙ² − k²). The determinant, normalised to its value at k = 0, is D = sin(Pθ)/(P sin θ), and T/a² = −d(ln D)/dz. For three interior sites (P = 4), κₙ²a² takes the values 2 − √2, 2 and 2 + √2. The grid counterpart of ζ(4) = π⁴/90 is Z₂ = Σ (π/(κₙL))⁴ = ζ(4)(1 − 1/P²)(1 + 7/(2P²)). These formulas are taken as given.
-/

open Real

namespace ResolventTraceOfABoxOn

/-- For positive z away from the three dimensionless levels 2 − √2, 2 and 2 + √2, the sum of 1/(level − z), which is the three-site trace T/a², equals (3c² − 2)/(c(c² − 2)) with c = 2 − z. -/
theorem three_site_trace_closed_form (z : ℝ) (hz : 0 < z) (hne : 2 - √2 - z ≠ 0) (hne1 : 2 - z ≠ 0) (hne2 : 2 + √2 - z ≠ 0)
    (hne3 : (2 - z) * ((2 - z) ^ 2 - 2) ≠ 0) :
    1 / (2 - √2 - z) + 1 / (2 - z) + 1 / (2 + √2 - z) = (3 * (2 - z) ^ 2 - 2) / ((2 - z) * ((2 - z) ^ 2 - 2)) := by
  grind

/-- For positive θ and P with sin θ and sin Pθ nonzero, minus the θ-derivative of ln|D|, divided by 2 sin θ, equals (cot θ − P cot Pθ)/(2 sin θ). This is the closed form of the grid trace T/a². -/
theorem grid_trace_from_log_derivative_of_determinant (th Ps : ℝ) (hth : 0 < th) (hPs : 0 < Ps) (hne : 2 * sin th ≠ 0) (hne1 : Ps * sin th ≠ 0)
    (hne2 : sin th ≠ 0) (hne3 : sin (Ps * th) ≠ 0) :
    (-deriv (fun th ↦ log (sin (Ps * th) / (Ps * sin th))) th) / (2 * sin th) = (cos th / sin th - Ps * cos (Ps * th) / sin (Ps * th)) / (2 * sin th) := by
  have hder : HasDerivAt (fun th ↦ log (sin (Ps * th) / (Ps * sin th))) _ th :=
    (((hasDerivAt_id' _).const_mul Ps).sin.fun_div ((hasDerivAt_id' _).sin.const_mul Ps) hne1).log (by positivity)
  rw [hder.deriv]
  field_simp
  ring

/-- For positive P, the relative deviation of Z₂ from ζ(4), given by (1 − 1/P²)(1 + 7/(2P²)) − 1, equals (5P² − 7)/(2P⁴). -/
theorem relative_deviation_of_grid_zeta_four (Ps : ℝ) (hPs : 0 < Ps) :
    (1 - 1 / Ps ^ 2) * (1 + 7 / (2 * Ps ^ 2)) - 1 = (5 * Ps ^ 2 - 7) / (2 * Ps ^ 4) := by
  field_simp
  ring

end ResolventTraceOfABoxOn
